import Mathlib

/-!
# Parabolic growth constant of oxide on silicon carbide

A planar oxide of thickness x grows quasi-steadily at constant temperature by SiC + nu O₂ → SiO₂ + CO, with nu = 3/2. O₂ and CO diffuse through it with constant diffusivities Do and Dc, reacting only at the interface, where their concentrations are cint and gint. The net reaction rate per area follows rg = kf·cint − kr·gint, with forward and reverse rate constants kf and kr. Nx is the number density of SiO₂ units, so rg/Nx is the growth velocity. Cs is the oxygen solubility, Gs the dissolved CO concentration in equilibrium with the ambient; ho and hc are the surface transfer coefficients of O₂ and CO.

Define ss = nu·kf/Do + kr/Dc. Without ambient CO or surface resistance, x² + As·x = Bs·t at time t, where As = 2/ss and Bs = 2·kf·Cs/(Nx·ss). BOs and BCs are the parabolic constants limited by O₂ supply and CO removal, respectively.
-/

open Real

namespace ParabolicGrowthConstantOfOxideOn

/-- The reciprocal of the parabolic constant Bs is the sum of the reciprocals of the oxygen-limited constant BOs = 2·Do·Cs/(nu·Nx) and the CO-limited constant BCs = 2·(kf/kr)·Dc·Cs/Nx. -/
theorem parabolic_constant_is_harmonic_sum (Do Dc kf kr Cs Nx BCs nu BOs ss Bs : ℝ) (hDo : 0 < Do) (hDc : 0 < Dc) (hkf : 0 < kf)
    (hkr : 0 < kr) (hCs : 0 < Cs) (hNx : 0 < Nx) (eBCs : BCs = 2 * (kf / kr) * Dc * Cs / Nx)
    (enu : nu = 3 / 2) (eBOs : BOs = 2 * Do * Cs / (nu * Nx))
    (ess : ss = nu * kf / Do + kr / Dc) (eBs : Bs = 2 * kf * Cs / (Nx * ss)) :
    1 / Bs = 1 / BOs + 1 / BCs := by
  subst eBs ess eBOs enu eBCs
  field_simp

/-- Take the rate rg = (kf·Cs − kr·Gs)/(1 + nu·kf/ho + kr/hc + ss·x) and the interface concentrations obtained by adding the surface and film drops at that rate. These satisfy the linear rate law kf·cint − kr·gint = rg. -/
theorem rate_with_surface_transfer_satisfies_interface_law (x Do Dc kf kr Cs ho hc Gs nu ss rg cint gint : ℝ) (hx : 0 < x) (hDo : 0 < Do)
    (hDc : 0 < Dc) (hkf : 0 < kf) (hkr : 0 < kr) (hCs : 0 < Cs) (hho : 0 < ho) (hhc : 0 < hc)
    (hGs : 0 < Gs) (enu : nu = 3 / 2) (ess : ss = nu * kf / Do + kr / Dc)
    (erg : rg = (kf * Cs - kr * Gs) / (1 + nu * kf / ho + kr / hc + ss * x))
    (ecint : cint = Cs - nu * rg * (1 / ho + x / Do))
    (egint : gint = Gs + rg * (1 / hc + x / Dc)) :
    kf * cint - kr * gint = rg := by
  subst egint ecint erg ess enu
  field_simp
  ring

/-- For the rate rg with surface transfer and ambient CO, the growth velocity rg/Nx equals B′/(A′ + 2x), where A′ = As·(1 + nu·kf/ho + kr/hc) and B′ = Bs·(1 − kr·Gs/(kf·Cs)). -/
theorem growth_velocity_has_linear_parabolic_form (x Do Dc kf kr Cs Nx ho hc Gs nu ss As Bs rg : ℝ) (hx : 0 < x) (hDo : 0 < Do)
    (hDc : 0 < Dc) (hkf : 0 < kf) (hkr : 0 < kr) (hCs : 0 < Cs) (hNx : 0 < Nx) (hho : 0 < ho)
    (hhc : 0 < hc) (hGs : 0 < Gs) (enu : nu = 3 / 2) (ess : ss = nu * kf / Do + kr / Dc)
    (eAs : As = 2 / ss) (eBs : Bs = 2 * kf * Cs / (Nx * ss))
    (erg : rg = (kf * Cs - kr * Gs) / (1 + nu * kf / ho + kr / hc + ss * x)) :
    rg / Nx = Bs * (1 - kr * Gs / (kf * Cs)) / (As * (1 + nu * kf / ho + kr / hc) + 2 * x) := by
  subst erg eBs eAs ess enu
  field_simp

end ParabolicGrowthConstantOfOxideOn
